import Mathlib

/-!
# Densities of states for parabolic bands and a Dirac cone

Free particles occupy a periodic box of side Ls in d dimensions, so each allowed wave vector takes up a cell (2π/Ls)^d. States are counted for one spin and, for Dirac electrons, one cone. The number of states up to the energy En is the wave-vector volume enclosed at that energy divided by the cell volume; its derivative with respect to En is the density of states. Here hb is the reduced Planck constant ħ. A parabolic band with mass ms has energy hb²q²/(2·ms) at wave number q, so the wave number at energy En is k = √(2·ms·En)/hb. The upper Dirac cone in the plane, a model for graphene, has constant speed vs and wave number k = En/(hb·vs). The quantities Ls, ms, hb, vs, En and q are all positive.
-/

open Real

namespace DensitiesOfStatesForParabolicBands

/-- For a parabolic band in three dimensions, the energy derivative of the state count (Ls/2π)³·(4π/3)·k³, divided by the full solid angle 4π, is Ls³·ms·k/((2π)³·hb²), where k = √(2·ms·En)/hb. -/
theorem parabolic_density_of_states_per_solid_angle_3d (Ls ms hb En : ℝ) (hLs : 0 < Ls) (hms : 0 < ms) (hhb : 0 < hb) (hEn : 0 < En) :
    deriv (fun En ↦ (Ls / (2 * π)) ^ 3 * (4 * π / 3) * (√(2 * ms * En) / hb) ^ 3) En / (4 * π) = Ls ^ 3 * ms * (√(2 * ms * En) / hb) / ((2 * π) ^ 3 * hb ^ 2) := by
  have hder : HasDerivAt (fun En ↦ (Ls / (2 * π)) ^ 3 * (4 * π / 3) * (√(2 * ms * En) / hb) ^ 3) _ En :=
    (((((hasDerivAt_id' _).const_mul (2 * ms)).sqrt (by positivity)).div_const hb).fun_pow 3).const_mul ((Ls / (2 * π)) ^ 3 * (4 * π / 3))
  rw [hder.deriv]
  grind

/-- For a parabolic band in two dimensions, the energy derivative of the state count (Ls/2π)²·π·k², with k² = 2·ms·En/hb², is Ls²·ms/(2π·hb²). This density of states, totalled over directions, is independent of the energy. -/
theorem parabolic_density_of_states_2d (Ls ms hb En : ℝ) (hLs : 0 < Ls) (hms : 0 < ms) (hhb : 0 < hb) (hEn : 0 < En) :
    deriv (fun En ↦ (Ls / (2 * π)) ^ 2 * π * 2 * ms * En / hb ^ 2) En = Ls ^ 2 * ms / (2 * π * hb ^ 2) := by
  have hder : HasDerivAt (fun En ↦ (Ls / (2 * π)) ^ 2 * π * 2 * ms * En / hb ^ 2) _ En :=
    ((hasDerivAt_id' _).const_mul ((Ls / (2 * π)) ^ 2 * π * 2 * ms)).div_const (hb ^ 2)
  rw [hder.deriv]
  field_simp

/-- For a parabolic band in one dimension, the energy derivative of the state count Ls·k/(2π) for one direction of motion is Ls·ms/(2π·hb²·k), where k = √(2·ms·En)/hb. -/
theorem parabolic_density_of_states_per_direction_1d (Ls ms hb En : ℝ) (hLs : 0 < Ls) (hms : 0 < ms) (hhb : 0 < hb) (hEn : 0 < En) :
    deriv (fun En ↦ Ls / (2 * π) * √(2 * ms * En) / hb) En = Ls * ms / (2 * π * hb ^ 2 * (√(2 * ms * En) / hb)) := by
  have hder : HasDerivAt (fun En ↦ Ls / (2 * π) * √(2 * ms * En) / hb) _ En :=
    ((((hasDerivAt_id' _).const_mul (2 * ms)).sqrt (by positivity)).const_mul (Ls / (2 * π))).div_const hb
  rw [hder.deriv]
  field_simp

/-- For the upper Dirac cone in two dimensions, the energy derivative of the state count (Ls/2π)²·π·k², with k = En/(hb·vs), is Ls²·En/(2π·hb²·vs²). This density of states, totalled over directions, is proportional to the energy. -/
theorem dirac_cone_density_of_states (Ls hb vs En : ℝ) (hLs : 0 < Ls) (hhb : 0 < hb) (hvs : 0 < vs) (hEn : 0 < En) :
    deriv (fun En ↦ (Ls / (2 * π)) ^ 2 * π * (En / (hb * vs)) ^ 2) En = Ls ^ 2 * En / (2 * π * hb ^ 2 * vs ^ 2) := by
  have hder : HasDerivAt (fun En ↦ (Ls / (2 * π)) ^ 2 * π * (En / (hb * vs)) ^ 2) _ En :=
    (((hasDerivAt_id' _).div_const (hb * vs)).fun_pow 2).const_mul ((Ls / (2 * π)) ^ 2 * π)
  rw [hder.deriv]
  grind

/-- For a parabolic band, the reciprocal of the derivative of the energy hb²q²/(2·ms) with respect to the wave number q, this derivative being nonzero, is ms/(hb²·q). -/
theorem parabolic_dispersion_reciprocal_slope (q ms hb : ℝ) (hq : 0 < q) (hms : 0 < ms) (hhb : 0 < hb)
    (hne : deriv (fun q ↦ hb ^ 2 * q ^ 2 / (2 * ms)) q ≠ 0) :
    1 / deriv (fun q ↦ hb ^ 2 * q ^ 2 / (2 * ms)) q = ms / (hb ^ 2 * q) := by
  have hder : HasDerivAt (fun q ↦ hb ^ 2 * q ^ 2 / (2 * ms)) _ q :=
    (((hasDerivAt_id' _).fun_pow 2).const_mul (hb ^ 2)).div_const (2 * ms)
  rw [hder.deriv]
  field_simp
  ring

end DensitiesOfStatesForParabolicBands
